import Mathlib

/-!
# Clock model in two dimensions: duality, edges of the critical phase and low-temperature slopes

An angle θ on a plane has energy density (J/2)(∇θ)² − g·cos(pθ), cutoff a and temperature T. Ks is the stiffness K=J/(k_BT), ps is p (treated as a positive real), and yp, yv are the anisotropy and vortex fugacities. Taken as given are the scaling dimensions x_p=p²/(4πK) and x_v=πK, the eigenvalues 2−x_p and 2−x_v, and the small-fugacity flow dK/dℓ = πp²·yp² − 4π³K²·yv², where ℓ is the logarithm of the cutoff's rescaling factor. For p>4 and vanishing fugacities, the critical phase has its cold edge at K=p²/(8π), with temperature T₁⁰, and its hot edge at K=2/π.

Below T₁⁰, for weak anisotropy, a vortex-free self-consistent harmonic approximation gives the correlation length ξ through ξ/a=exp(Wl/(1−tt)), and the order parameter M=⟨cos θ⟩=(ξ/a)^(−2·tt/p²). Here tt=T/T₁⁰ and Wl=ln(w₀/a)>0, with the pinning length w₀=√(J/(p²g)).
-/

open Real

namespace ClockModelInTwoDimensionsDuality

/-- The product of the anisotropy and vortex scaling dimensions is x_p·x_v = p²/4 at every positive stiffness K. -/
theorem scaling_dimension_product_independent_of_stiffness (Ks ps : ℝ) (hKs : 0 < Ks) (hps : 0 < ps) :
    ps ^ 2 / (4 * π * Ks) * (π * Ks) = ps ^ 2 / 4 := by
  field_simp

/-- For the dual stiffness K′ = p²/(4π²K), the product of dK′/dK and the flow dK/dℓ equals the same flow expression evaluated at K′ with the two fugacities exchanged. -/
theorem stiffness_flow_invariant_under_duality (Ks ps yp yv : ℝ) (hKs : 0 < Ks) (hps : 0 < ps) (hyp : 0 < yp) (hyv : 0 < yv) :
    deriv (fun Ks ↦ ps ^ 2 / (4 * π ^ 2 * Ks)) Ks * (π * ps ^ 2 * yp ^ 2 - 4 * π ^ 3 * Ks ^ 2 * yv ^ 2) = π * ps ^ 2 * yv ^ 2 - 4 * π ^ 3 * (ps ^ 2 / (4 * π ^ 2 * Ks)) ^ 2 * yp ^ 2 := by
  have hder : HasDerivAt (fun Ks ↦ ps ^ 2 / (4 * π ^ 2 * Ks)) _ Ks :=
    (hasDerivAt_const _ (ps ^ 2)).fun_div ((hasDerivAt_id' _).const_mul (4 * π ^ 2)) (by positivity)
  rw [hder.deriv]
  field_simp
  ring

/-- At K = p²/(8π), the derivative of the anisotropy eigenvalue 2 − x_p with respect to K, times the anisotropy term πp²·yp² of the stiffness flow, equals (4π·yp)². -/
theorem anisotropy_eigenvalue_flow_at_cold_edge (ps yp : ℝ) (hps : 0 < ps) (hyp : 0 < yp) :
    deriv (fun Ks ↦ 2 - ps ^ 2 / (4 * π * Ks)) (ps ^ 2 / (8 * π)) * π * ps ^ 2 * yp ^ 2 = (4 * π * yp) ^ 2 := by
  have hder : HasDerivAt (fun Ks ↦ 2 - ps ^ 2 / (4 * π * Ks)) _ (ps ^ 2 / (8 * π)) :=
    ((hasDerivAt_const _ (ps ^ 2)).fun_div ((hasDerivAt_id' _).const_mul (4 * π)) (by positivity)).const_sub 2
  rw [hder.deriv]
  field_simp
  ring

/-- At K = 2/π, the derivative of the vortex eigenvalue 2 − x_v with respect to K, times the vortex term −4π³K²·yv² of the stiffness flow, equals (4π·yv)². -/
theorem vortex_eigenvalue_flow_at_hot_edge (yv : ℝ) (hyv : 0 < yv) :
    deriv (fun Ks ↦ 2 - π * Ks) (2 / π) * ((-4) * π ^ 3 * (2 / π) ^ 2 * yv ^ 2) = (4 * π * yv) ^ 2 := by
  have hder : HasDerivAt (fun Ks ↦ 2 - π * Ks) _ (2 / π) :=
    ((hasDerivAt_id' _).const_mul π).const_sub 2
  rw [hder.deriv]
  field_simp
  ring

/-- The derivative of the self-consistent harmonic expression for ξ/a with respect to T/T₁⁰, taken at T = 0, is Wl·exp(Wl), that is (w₀/a)·ln(w₀/a). -/
theorem correlation_length_slope_at_zero_temperature (Wl : ℝ) (hWl : 0 < Wl) :
    deriv (fun tt ↦ exp (Wl / (1 - tt))) 0 = Wl * exp Wl := by
  have hder : HasDerivAt (fun tt ↦ exp (Wl / (1 - tt))) _ 0 :=
    ((hasDerivAt_const _ Wl).fun_div ((hasDerivAt_id' _).const_sub 1) (by positivity)).exp
  rw [hder.deriv]
  ring

/-- The derivative of the self-consistent harmonic expression for the order parameter M with respect to T/T₁⁰, taken at T = 0, is −(2/p²)·ln(w₀/a). -/
theorem order_parameter_slope_at_zero_temperature (ps Wl : ℝ) (hps : 0 < ps) (hWl : 0 < Wl) :
    deriv (fun tt ↦ exp ((-2) * tt / ps ^ 2 * Wl / (1 - tt))) 0 = (-2) * Wl / ps ^ 2 := by
  have hder : HasDerivAt (fun tt ↦ exp ((-2) * tt / ps ^ 2 * Wl / (1 - tt))) _ 0 :=
    (((((hasDerivAt_id' _).const_mul (-2)).div_const (ps ^ 2)).mul_const Wl).fun_div ((hasDerivAt_id' _).const_sub 1) (by positivity)).exp
  rw [hder.deriv]
  simp
  ring

end ClockModelInTwoDimensionsDuality
